import Mathlib

/-!
# Body voltage of a grounded-gate NMOS transistor during a drain ramp

An NMOS transistor has its gate, source and substrate grounded. Its body is one equipotential node, tied to ground through a resistance Rr. The body has a constant capacitance Ca to the drain and a constant combined capacitance Cb to source, gate and substrate. The device starts at rest, and from time t = 0 the drain voltage rises as sl·t with slope sl. The parameters sl, Rr, Ca and Cb are positive. Until the body–source junction turns on, the tie is the only conducting path to the body.

The theorems concern the function
u(t) = sl·Rr·Ca·[1 − exp(−t/(Rr·(Ca + Cb)))],
which is the body voltage in this model while the ramp lasts and before turn-on. Derivatives are taken with respect to t. The body time constant is Rr·(Ca + Cb), and the coupling ratio is Ca/(Ca + Cb).
-/

open Real

namespace BodyVoltageOfAGroundedGate

/-- For t > 0, the function u satisfies the current balance at the body: the current Ca·(sl − du/dt) through the drain capacitance equals the current Cb·du/dt into the grounded capacitances plus the tie current u/Rr, written out as sl·Ca·[1 − exp(−t/(Rr·(Ca + Cb)))]. -/
theorem ramp_response_satisfies_body_current_balance (t sl Rr Ca Cb : ℝ) (ht : 0 < t) (hsl : 0 < sl) (hRr : 0 < Rr) (hCa : 0 < Ca)
    (hCb : 0 < Cb) :
    Ca * (sl - deriv (fun t ↦ sl * Rr * Ca * (1 - exp ((-t) / (Rr * (Ca + Cb))))) t) = Cb * deriv (fun t ↦ sl * Rr * Ca * (1 - exp ((-t) / (Rr * (Ca + Cb))))) t + sl * Ca * (1 - exp ((-t) / (Rr * (Ca + Cb)))) := by
  have hder : HasDerivAt (fun t ↦ sl * Rr * Ca * (1 - exp ((-t) / (Rr * (Ca + Cb))))) _ t :=
    (((hasDerivAt_id' _).fun_neg.div_const (Rr * (Ca + Cb))).exp.const_sub 1).const_mul (sl * Rr * Ca)
  rw [hder.deriv]
  field_simp
  ring

/-- The function u satisfies the initial condition of a body at rest, u(0) = 0. -/
theorem ramp_response_starts_at_zero (sl Rr Ca Cb : ℝ) (hsl : 0 < sl) (hRr : 0 < Rr) (hCa : 0 < Ca) (hCb : 0 < Cb) :
    sl * Rr * Ca * (1 - exp ((-0) / (Rr * (Ca + Cb)))) = 0 := by
  norm_num

/-- For t > 0, the derivative du/dt equals the coupling ratio Ca/(Ca + Cb) times the drain slope sl times the decay factor exp(−t/(Rr·(Ca + Cb))). -/
theorem ramp_response_slope_decays_exponentially (t sl Rr Ca Cb : ℝ) (ht : 0 < t) (hsl : 0 < sl) (hRr : 0 < Rr) (hCa : 0 < Ca)
    (hCb : 0 < Cb) :
    deriv (fun t ↦ sl * Rr * Ca * (1 - exp ((-t) / (Rr * (Ca + Cb))))) t = Ca / (Ca + Cb) * sl * exp ((-t) / (Rr * (Ca + Cb))) := by
  have hder : HasDerivAt (fun t ↦ sl * Rr * Ca * (1 - exp ((-t) / (Rr * (Ca + Cb))))) _ t :=
    (((hasDerivAt_id' _).fun_neg.div_const (Rr * (Ca + Cb))).exp.const_sub 1).const_mul (sl * Rr * Ca)
  rw [hder.deriv]
  field_simp

end BodyVoltageOfAGroundedGate
